import Mathlib

/-!
# Grain relief in polishing with an elastic pad

A rigid film has two grain types with area fractions fa and fb = 1−fa and heights y1 and y2; the relief is y1−y2. It is polished at sliding speed U by a pad of independent linear springs, with stiffness per area S, carrying the applied pressure P. With ww the height of the uncompressed pad face, grains in contact feel the pressure S·(y1−ww) or S·(y2−ww). Each type descends at its Preston constant (k1 or k2) times its pressure times U. Both types touch the pad for reliefs between −P/(S·fb) and P/(S·fa), the contact window. Further, kx = fa·k2+fb·k1 is the cross-weighted Preston constant, hs = (P/S)·(k2−k1)/kx the limiting relief, ls = U·S·kx the relaxation rate, and t the time.
-/

open Real

namespace GrainReliefInPolishingWithAn

/-- With both types in contact and the uncompressed pad face at P/S below the mean height fa·y1 + fb·y2, the area-weighted spring pressures add up to the applied pressure P. -/
theorem spring_pressures_balance_load (fa P S y1 y2 fb ww : ℝ) (hfa : 0 < fa) (hP : 0 < P) (hS : 0 < S) (efb : fb = 1 - fa)
    (eww : ww = fa * y1 + fb * y2 - P / S) :
    fa * S * (y1 - ww) + fb * S * (y2 - ww) = P := by
  subst eww efb
  field_simp
  ring

/-- With both types in contact and ww = fa·y1 + fb·y2 − P/S, the pressure on type 1 is P plus S·fb times the relief. -/
theorem pressure_on_type_one_from_relief (fa P S y1 y2 fb ww : ℝ) (hfa : 0 < fa) (hP : 0 < P) (hS : 0 < S) (efb : fb = 1 - fa)
    (eww : ww = fa * y1 + fb * y2 - P / S) :
    S * (y1 - ww) = P + S * fb * (y1 - y2) := by
  subst eww efb
  field_simp
  ring

/-- With both types in contact and ww = fa·y1 + fb·y2 − P/S, the pressure on type 2 is P minus S·fa times the relief. -/
theorem pressure_on_type_two_from_relief (fa P S y1 y2 fb ww : ℝ) (hfa : 0 < fa) (hP : 0 < P) (hS : 0 < S) (efb : fb = 1 - fa)
    (eww : ww = fa * y1 + fb * y2 - P / S) :
    S * (y2 - ww) = P - S * fa * (y1 - y2) := by
  subst eww efb
  field_simp
  ring

/-- With both types in contact, the removal rate of type 2 minus that of type 1 equals −ls times the deviation of the relief from hs. -/
theorem removal_rate_difference_linear_in_relief (fa k1 k2 P S U y1 y2 fb kx hs ls ww : ℝ) (hfa : 0 < fa) (hk1 : 0 < k1) (hk2 : 0 < k2)
    (hP : 0 < P) (hS : 0 < S) (hU : 0 < U) (hne : kx ≠ 0) (efb : fb = 1 - fa)
    (ekx : kx = fa * k2 + fb * k1) (ehs : hs = P / S * (k2 - k1) / kx)
    (els : ls = U * S * kx) (eww : ww = fa * y1 + fb * y2 - P / S) :
    (-k1) * U * S * (y1 - ww) + k2 * U * S * (y2 - ww) = (-ls) * (y1 - y2 - hs) := by
  subst eww els ehs ekx efb
  grind

/-- For t > 0, the relief curve hs·(1 − exp(−ls·t)) of an initially flat surface has the time derivative P·U·(k2 − k1)·exp(−ls·t). -/
theorem flat_start_relief_growth_rate (fa k1 k2 P S U t fb kx ls : ℝ) (hfa : 0 < fa) (hk1 : 0 < k1) (hk2 : 0 < k2) (hP : 0 < P)
    (hS : 0 < S) (hU : 0 < U) (ht : 0 < t) (hne : fa * k2 + (1 - fa) * k1 ≠ 0)
    (efb : fb = 1 - fa) (ekx : kx = fa * k2 + fb * k1) (els : ls = U * S * kx) :
    deriv (fun t ↦ P / S * (k2 - k1) / (fa * k2 + (1 - fa) * k1) * (1 - exp ((-(U * S * (fa * k2 + (1 - fa) * k1))) * t))) t = P * U * (k2 - k1) * exp ((-ls) * t) := by
  subst els ekx efb
  have hder : HasDerivAt (fun t ↦ P / S * (k2 - k1) / (fa * k2 + (1 - fa) * k1) * (1 - exp ((-(U * S * (fa * k2 + (1 - fa) * k1))) * t))) _ t :=
    (((hasDerivAt_id' _).const_mul (-(U * S * (fa * k2 + (1 - fa) * k1)))).exp.const_sub 1).const_mul (P / S * (k2 - k1) / (fa * k2 + (1 - fa) * k1))
  rw [hder.deriv]
  grind

/-- The upper edge P/(S·fa) of the contact window minus the limiting relief equals (P/S)·k1/(fa·kx). -/
theorem upper_window_edge_minus_limiting_relief (fa k1 k2 P S fb kx hs : ℝ) (hfa : 0 < fa) (hk1 : 0 < k1) (hk2 : 0 < k2) (hP : 0 < P)
    (hS : 0 < S) (hne : kx ≠ 0) (hne1 : fa * kx ≠ 0) (efb : fb = 1 - fa)
    (ekx : kx = fa * k2 + fb * k1) (ehs : hs = P / S * (k2 - k1) / kx) :
    P / (S * fa) - hs = P / S * k1 / (fa * kx) := by
  subst ehs ekx efb
  grind

/-- The limiting relief minus the lower edge −P/(S·fb) of the contact window equals (P/S)·k2/(fb·kx). -/
theorem limiting_relief_minus_lower_window_edge (fa k1 k2 P S fb kx hs : ℝ) (hfa : 0 < fa) (hk1 : 0 < k1) (hk2 : 0 < k2) (hP : 0 < P)
    (hS : 0 < S) (hne : kx ≠ 0) (hne1 : S * fb ≠ 0) (hne2 : fb * kx ≠ 0) (efb : fb = 1 - fa)
    (ekx : kx = fa * k2 + fb * k1) (ehs : hs = P / S * (k2 - k1) / kx) :
    hs + P / (S * fb) = P / S * k2 / (fb * kx) := by
  subst ehs ekx efb
  grind

/-- At the upper edge of the contact window, the rate of change −ls·(relief − hs) equals −k1·P·U/fa, the rate of change of the relief when type 1 alone carries the load. -/
theorem relief_rates_match_at_upper_window_edge (fa k1 k2 P S U fb kx hs ls : ℝ) (hfa : 0 < fa) (hk1 : 0 < k1) (hk2 : 0 < k2)
    (hP : 0 < P) (hS : 0 < S) (hU : 0 < U) (hne : kx ≠ 0) (efb : fb = 1 - fa)
    (ekx : kx = fa * k2 + fb * k1) (ehs : hs = P / S * (k2 - k1) / kx)
    (els : ls = U * S * kx) :
    (-ls) * (P / (S * fa) - hs) = (-k1) * P * U / fa := by
  subst els ehs ekx efb
  field_simp
  ring

/-- At the lower edge of the contact window, the rate of change −ls·(relief − hs) equals k2·P·U/fb, the rate of change of the relief when type 2 alone carries the load. -/
theorem relief_rates_match_at_lower_window_edge (fa k1 k2 P S U fb kx hs ls : ℝ) (hfa : 0 < fa) (hk1 : 0 < k1) (hk2 : 0 < k2)
    (hP : 0 < P) (hS : 0 < S) (hU : 0 < U) (hne : kx ≠ 0) (hne1 : S * fb ≠ 0) (hne2 : fb ≠ 0)
    (efb : fb = 1 - fa) (ekx : kx = fa * k2 + fb * k1) (ehs : hs = P / S * (k2 - k1) / kx)
    (els : ls = U * S * kx) :
    (-ls) * ((-P) / (S * fb) - hs) = k2 * P * U / fb := by
  subst els ehs ekx efb
  field_simp
  ring

/-- At the limiting relief, the pressure P + S·fb·hs on type 1 equals P·k2/kx. -/
theorem steady_pressure_on_type_one (fa k1 k2 P S fb kx hs : ℝ) (hfa : 0 < fa) (hk1 : 0 < k1) (hk2 : 0 < k2) (hP : 0 < P)
    (hS : 0 < S) (hne : kx ≠ 0) (efb : fb = 1 - fa) (ekx : kx = fa * k2 + fb * k1)
    (ehs : hs = P / S * (k2 - k1) / kx) :
    P + S * fb * hs = P * k2 / kx := by
  subst ehs ekx efb
  field_simp
  ring

/-- At the limiting relief, the pressure P − S·fa·hs on type 2 equals P·k1/kx. -/
theorem steady_pressure_on_type_two (fa k1 k2 P S fb kx hs : ℝ) (hfa : 0 < fa) (hk1 : 0 < k1) (hk2 : 0 < k2) (hP : 0 < P)
    (hS : 0 < S) (hne : kx ≠ 0) (efb : fb = 1 - fa) (ekx : kx = fa * k2 + fb * k1)
    (ehs : hs = P / S * (k2 - k1) / kx) :
    P - S * fa * hs = P * k1 / kx := by
  subst ehs ekx efb
  grind

end GrainReliefInPolishingWithAn
